import Mathlib

/-!
# Screened-charge variational energy of a two-electron ion

Two nonrelativistic electrons and a fixed point nucleus of charge Zs interact through Coulomb forces. Lengths are in Bohr radii, energies in hartree. In the spin-singlet trial state both electrons occupy the orbital √(z³/π)·exp(−zr), where z > 0 is an adjustable exponent and r is the distance from the nucleus. Each electron has the radial probability density P(r) = 4z³r²·exp(−2zr).

The following integrals are taken as given. The fraction of one electron's cloud inside r is Q(r) = 1 − (1 + 2zr + 2z²r²)·exp(−2zr). The other electron's potential energy U(r) in this cloud is Q(r)/r plus the outer shells' contribution z(1 + 2zr)·exp(−2zr). The mean repulsion ∫₀^∞ P·U dr is z − 4z⁴·2/(4z)³ − 4z³/(4z)². Adding the total kinetic energy z² and nuclear attraction −2·Zs·z gives the trial energy E(z). The theorems verify the algebraic steps.
-/

open Real

namespace ScreenedChargeVariationalEnergyOfA

/-- For z > 0 and r > 0, the enclosed-charge term Q(r)/r and the outer-shell term z(1 + 2zr)·exp(−2zr) add up to U(r) = 1/r − (z + 1/r)·exp(−2zr). -/
theorem cloud_potential_inner_plus_outer (z r : ℝ) (hz : 0 < z) (hr : 0 < r) :
    (1 - (1 + 2 * z * r + 2 * z ^ 2 * r ^ 2) * exp ((-2) * z * r)) / r + z * (1 + 2 * z * r) * exp ((-2) * z * r) = 1 / r - (z + 1 / r) * exp ((-2) * z * r) := by
  field_simp
  ring

/-- For z > 0, the three terms of the mean electron repulsion, z − 4z⁴·2/(4z)³ − 4z³/(4z)², sum to 5z/8. -/
theorem repulsion_terms_sum_to_five_eighths_exponent (z : ℝ) (hz : 0 < z) :
    z - 4 * z ^ 4 * 2 / (4 * z) ^ 3 - 4 * z ^ 3 / (4 * z) ^ 2 = 5 * z / 8 := by
  field_simp
  ring

/-- For positive z and Zs, the trial energy E(z) = z² − 2·Zs·z + 5z/8 equals (z − (Zs − 5/16))² − (Zs − 5/16)². -/
theorem trial_energy_completed_square (z Zs : ℝ) (hz : 0 < z) (hZs : 0 < Zs) :
    z ^ 2 - 2 * Zs * z + 5 * z / 8 = (z - (Zs - 5 / 16)) ^ 2 - (Zs - 5 / 16) ^ 2 := by
  ring

/-- For every Zs > 0, the trial energy −Zs² + 5·Zs/8 at the unscreened exponent z = Zs exceeds the screened-charge value −(Zs − 5/16)² by exactly (5/16)² hartree. -/
theorem unscreened_minus_screened_energy (Zs : ℝ) (hZs : 0 < Zs) :
    (-Zs ^ 2) + 5 * Zs / 8 + (Zs - 5 / 16) ^ 2 = (5 / 16) ^ 2 := by
  ring

end ScreenedChargeVariationalEnergyOfA
